import Mathlib

/-!
# Limit of one half on the thermal self-balancing of two parallel resistors

Two parallel resistors share a fixed total current. Each has its own heat path to the coolant, with equal thermal resistance. Their cold resistances have a small relative mismatch δ. To first order, their steady relative current mismatch is −δ/(1 + g), with loop gain g, so the fraction 1/(1 + g) of the cold imbalance survives.

For resistance proportional to 1 + αu, with α > 0 and u the matched pair's temperature rise above the coolant, x denotes αu and g = x/(1 + x).

For resistance proportional to f(u) = 1 + αu + βu², the logarithmic slope e = u·d(ln f)/du replaces g. Here al is α, bb is β and uu is u, all positive; deriv is the derivative with respect to u. The theorems prove algebra and calculus steps of this model.
-/

open Real

namespace LimitOfOneHalfOnThe

/-- For x > 0 and loop gain g = x/(1 + x), the surviving fraction 1/(1 + g) equals (1 + x)/(1 + 2x). -/
theorem surviving_fraction_in_terms_of_heating (x : ℝ) (hx : 0 < x) :
    1 / (1 + x / (1 + x)) = (1 + x) / (1 + 2 * x) := by
  field_simp
  ring

/-- For x > 0, the surviving fraction (1 + x)/(1 + 2x) exceeds one half by exactly 1/[2(1 + 2x)]. -/
theorem surviving_fraction_excess_over_one_half (x : ℝ) (hx : 0 < x) :
    (1 + x) / (1 + 2 * x) - 1 / 2 = 1 / (2 * (1 + 2 * x)) := by
  field_simp
  ring

/-- For the resistance law f(u) = 1 + αu + βu² with α, β and u positive, the logarithmic slope e = u·d(ln f)/du satisfies e − 1 = (βu² − 1)/(1 + αu + βu²). -/
theorem quadratic_resistance_log_slope_minus_one (al bb uu : ℝ) (hal : 0 < al) (hbb : 0 < bb) (huu : 0 < uu) :
    uu * deriv (fun uu ↦ log (1 + al * uu + bb * uu ^ 2)) uu - 1 = (bb * uu ^ 2 - 1) / (1 + al * uu + bb * uu ^ 2) := by
  have hder : HasDerivAt (fun uu ↦ log (1 + al * uu + bb * uu ^ 2)) _ uu :=
    ((((hasDerivAt_id' _).const_mul al).const_add 1).fun_add (((hasDerivAt_id' _).fun_pow 2).const_mul bb)).log (by positivity)
  rw [hder.deriv]
  field_simp
  ring

end LimitOfOneHalfOnThe
